import Mathlib

/-!
# Diffusion and reaction in the etching of a sacrificial SiGe layer

Etchant diffuses through the slit left by removed SiGe between two silicon sheets and reacts at a planar front. Diffusion is one-dimensional and the concentration profile quasi-steady. x is the distance from the slit mouth, y the depth of the front, D the diffusivity, and q the fixed concentration at the mouth. The front consumes etchant at the flux k times the local concentration. Removing unit volume of SiGe takes N molecules, and t is the etching time.

Without wall loss, et = k·y/D is the scaled depth and th = k²·q·t/(D·N) the scaled time. With wall loss, each of the two walls consumes etchant at the flux k_w times the local concentration, and m = √(2·k_w/(D·h)) for slit height h. swall = q·t/N is then the weighted time at which the front reaches y.
-/

open Real

namespace DiffusionAndReactionInTheEtching

/-- Without wall loss, the diffusive flux of the linear concentration profile at any x > 0 equals the flux consumed by the reaction at the front. -/
theorem linear_profile_diffusive_flux_eq_front_reaction_flux (x y k D q : ℝ) (hx : 0 < x) (hy : 0 < y) (hk : 0 < k) (hD : 0 < D) (hq : 0 < q) :
    (-D) * deriv (fun x ↦ q * (1 - k * x / (D + k * y))) x = k * (q * (1 - k * y / (D + k * y))) := by
  have hder : HasDerivAt (fun x ↦ q * (1 - k * x / (D + k * y))) _ x :=
    ((((hasDerivAt_id' _).const_mul k).div_const (D + k * y)).const_sub 1).const_mul q
  rw [hder.deriv]
  field_simp
  ring

/-- The scaled depth et = √(1 + 2·th) − 1 satisfies the linear-parabolic law et + et²/2 = th. -/
theorem scaled_depth_satisfies_linear_parabolic_law (th et : ℝ) (hth : 0 < th) (eet : et = √(1 + 2 * th) - 1) :
    et + et ^ 2 / 2 = th := by
  subst eet
  grind

/-- For the scaled depth et = √(1 + 2·th) − 1, the local time exponent, d ln et / d ln th, equals (1 + et/2)/(1 + et). -/
theorem local_time_exponent_of_linear_parabolic_law (th et : ℝ) (hth : 0 < th) (hne : et ≠ 0) (hne1 : 1 + et ≠ 0)
    (eet : et = √(1 + 2 * th) - 1) :
    th * deriv (fun th ↦ √(1 + 2 * th) - 1) th / et = (1 + et / 2) / (1 + et) := by
  subst eet
  have hder : HasDerivAt (fun th ↦ √(1 + 2 * th) - 1) _ th :=
    ((((hasDerivAt_id' _).const_mul 2).const_add 1).sqrt (by positivity)).sub_const 1
  rw [hder.deriv]
  grind

/-- The concentration profile with wall loss takes the value q at the slit mouth, x = 0. -/
theorem wall_loss_profile_at_mouth (y k D q m : ℝ) (hy : 0 < y) (hk : 0 < k) (hD : 0 < D) (hq : 0 < q) (hm : 0 < m) :
    q * (cosh (m * (y - 0)) + k / (D * m) * sinh (m * (y - 0))) / (cosh (m * y) + k / (D * m) * sinh (m * y)) = q := by
  field_simp
  ring

/-- For the concentration profile with wall loss, the diffusive flux at the front equals the flux consumed by the reaction there. -/
theorem wall_loss_profile_flux_balance_at_front (y k D q m : ℝ) (hy : 0 < y) (hk : 0 < k) (hD : 0 < D) (hq : 0 < q) (hm : 0 < m) :
    (-D) * deriv (fun x ↦ q * (cosh (m * (y - x)) + k / (D * m) * sinh (m * (y - x))) / (cosh (m * y) + k / (D * m) * sinh (m * y))) y = k * (q * (cosh (m * (y - y)) + k / (D * m) * sinh (m * (y - y))) / (cosh (m * y) + k / (D * m) * sinh (m * y))) := by
  have hder : HasDerivAt (fun x ↦ q * (cosh (m * (y - x)) + k / (D * m) * sinh (m * (y - x))) / (cosh (m * y) + k / (D * m) * sinh (m * y))) _ y :=
    (((((hasDerivAt_id' _).const_sub y).const_mul m).cosh.fun_add ((((hasDerivAt_id' _).const_sub y).const_mul m).sinh.const_mul (k / (D * m)))).const_mul q).div_const (cosh (m * y) + k / (D * m) * sinh (m * y))
  rw [hder.deriv]
  simp only [Real.sinh_eq, Real.cosh_eq, Real.tanh_eq_sinh_div_cosh]
  field_simp
  ring

/-- If swall = sinh(m·y)/(k·m) + (cosh(m·y) − 1)/(D·m²), then exp(m·y) + r·exp(−m·y) = 2·k·(1 + D·m²·swall)/(k + D·m), where r = (k − D·m)/(k + D·m). -/
theorem wall_loss_law_in_exponential_form (y k D m swall : ℝ) (hy : 0 < y) (hk : 0 < k) (hD : 0 < D) (hm : 0 < m)
    (eswall : swall = sinh (m * y) / (k * m) + (cosh (m * y) - 1) / (D * m ^ 2)) :
    exp (m * y) + (k - D * m) / (k + D * m) * exp ((-m) * y) = 2 * k * (1 + D * m ^ 2 * swall) / (k + D * m) := by
  subst eswall
  simp only [Real.sinh_eq, Real.cosh_eq, Real.tanh_eq_sinh_div_cosh]
  field_simp
  ring

end DiffusionAndReactionInTheEtching
